import Mathlib

/-!
# Square differences for bounding the sum of √k in a tapered via stack

Tiers in a stack draw equal constant currents from one supply net, fed from one end through ohmic vias of equal length and resistivity. Other voltage drops are neglected. The symbol k is the number of an interface between tiers, counted from the end far from the feed, so interface k carries k tier currents; algebraically, k may be any positive real number. At a fixed total voltage drop, the least total via cross-section has areas proportional to √k and depends on the sum of √k over the interfaces. Bounding this sum from below and above uses two inequalities for k ≥ 1: 2k√(k+1) < (2k+1)√k and 2k√(k−1) < (2k−1)√k. Squaring their sides gives the polynomials compared here.
-/

open Real

namespace SquareDifferencesForBoundingTheSum

/-- For positive k, the square of (2k+1)√k exceeds the square of 2k√(k+1) by exactly k, written in polynomial form. -/
theorem lower_bound_square_difference_eq_k (k : ℝ) (hk : 0 < k) :
    k * (2 * k + 1) ^ 2 - 4 * k ^ 2 * (k + 1) = k := by
  ring

/-- For positive k, the polynomial k(2k−1)² exceeds 4k²(k−1) by exactly k. For k ≥ 1 these are the squares of (2k−1)√k and 2k√(k−1). -/
theorem upper_bound_square_difference_eq_k (k : ℝ) (hk : 0 < k) :
    k * (2 * k - 1) ^ 2 - 4 * k ^ 2 * (k - 1) = k := by
  ring

end SquareDifferencesForBoundingTheSum
